import Mathlib

/-!
# Electrothermal voltage turnover in a thermally activated film

A two-terminal device is modelled as a film at one uniform temperature, with thermally activated resistance R = R₀·exp(Eₐ/(kT)), where Eₐ is the activation energy and k the Boltzmann constant. In the steady state the Joule power P = V²/R leaves by linear cooling to a stage at temperature T₀, so T − T₀ = Rₜₕ·P. The parameters Eₐ, R₀ and Rₜₕ are independent of temperature, and there is no series resistance.

In the theorems, T is the film temperature, t is the stage temperature T₀, a = Eₐ/k is the activation energy expressed as a temperature, r is the resistance prefactor R₀, and g is the thermal resistance Rₜₕ. All are positive. With these premises, the squared steady-state voltage for T > t is V² = (T − t)·r·exp(a/T)/g.
-/

open Real

namespace ElectrothermalVoltageTurnoverInAThermally

/-- The derivative of the squared voltage V² with respect to the film temperature T equals r·exp(a/T)/(g·T²) times the quadratic T² − a·T + a·t. -/
theorem deriv_voltage_sq_wrt_film_temperature (T a t r g : ℝ) (hT : 0 < T) (ha : 0 < a) (ht : 0 < t) (hr : 0 < r) (hg : 0 < g) :
    deriv (fun T ↦ (T - t) * r * exp (a / T) / g) T = r * exp (a / T) / (g * T ^ 2) * (T ^ 2 - a * T + a * t) := by
  have hder : HasDerivAt (fun T ↦ (T - t) * r * exp (a / T) / g) _ T :=
    ((((hasDerivAt_id' _).sub_const t).mul_const r).fun_mul ((hasDerivAt_const _ a).fun_div (hasDerivAt_id' _) (by positivity)).exp).div_const g
  rw [hder.deriv]
  field_simp
  ring

/-- For a = 4t, that is Eₐ = 4kT₀, the quadratic T² − a·T + a·t equals the perfect square (T − 2t)². -/
theorem turnover_quadratic_is_square_at_threshold (T t : ℝ) (hT : 0 < T) (ht : 0 < t) :
    T ^ 2 - 4 * t * T + 4 * t * t = (T - 2 * t) ^ 2 := by
  ring

end ElectrothermalVoltageTurnoverInAThermally
